import Mathlib

/-!
# Series coefficients of von Kármán's flow above a rotating disc

Steady gas flow toward an infinite rotating disc, with constant density × viscosity and a distant inlet, obeys von Kármán's equations H′ = −2F, F″ = F²−G²+HF′, G″ = 2FG+HG′. F, G and H are the scaled radial velocity, azimuthal velocity and axial mass flux; primes denote derivatives in the scaled density-weighted height η. With H(∞) = −c and s = exp(−cη), the series F = c²Σaₙsⁿ, G = c²Σbₙsⁿ give the radial and azimuthal recurrences (k = 1,…,n−1)

n(n−1)aₙ = Σ[(3−2n/k)aₖaₙ₋ₖ − bₖbₙ₋ₖ],
n(n−1)bₙ = Σ(4−2n/k)aₖbₙ₋ₖ,

so b₂ = 0. In the theorems a = a₁, bb = b₁² and Q = a₁²+b₁², with a and Q assumed positive; a2,…,a6 are a₂,…,a₆, and be3,…,be6 are the ratios b₃/b₁,…,b₆/b₁. The hypotheses give a2, a3, be3 and be4 by the recurrences, and the higher coefficients as polynomials in a and Q.
-/

open Real

namespace SeriesCoefficientsOfVonKRm

/-- The coefficient a₄ = −Q(16a² + Q)/144 satisfies the radial recurrence at order n = 4. -/
theorem a4_closed_form_satisfies_radial_recurrence (a Q bb a2 a3 a4 be3 : ℝ) (ha : 0 < a) (hQ : 0 < Q) (ebb : bb = Q - a ^ 2)
    (ea2 : a2 = ((-a ^ 2) - bb) / 2) (ea3 : a3 = (-3) * a * a2 / 6)
    (ea4 : a4 = (-Q) * (16 * a ^ 2 + Q) / 144) (ebe3 : be3 = a2 / 6) :
    12 * a4 = (-14) / 3 * a * a3 - a2 ^ 2 - 2 * bb * be3 := by
  subst ebe3 ea4 ea3 ea2 ebb
  ring

/-- With the given lower coefficients, a₅ = Qa(48a² + 13Q)/1152 satisfies the radial recurrence at order n = 5. -/
theorem a5_closed_form_satisfies_radial_recurrence (a Q bb a2 a3 a4 a5 be3 be4 : ℝ) (ha : 0 < a) (hQ : 0 < Q) (ebb : bb = Q - a ^ 2)
    (ea2 : a2 = ((-a ^ 2) - bb) / 2) (ea3 : a3 = (-3) * a * a2 / 6)
    (ea4 : a4 = (-Q) * (16 * a ^ 2 + Q) / 144)
    (ea5 : a5 = Q * a * (48 * a ^ 2 + 13 * Q) / (2 ^ 7 * 3 ^ 2)) (ebe3 : be3 = a2 / 6)
    (ebe4 : be4 = ((-4) * a * be3 + 4 / 3 * a3) / 12) :
    20 * a5 = (-13) / 2 * a * a4 - 7 / 3 * a2 * a3 - 2 * bb * be4 := by
  subst ebe4 ebe3 ea5 ea4 ea3 ea2 ebb
  ring

/-- With the given lower coefficients, the ratio b₅/b₁ = −Q(48a² + 5Q)/1920 satisfies the azimuthal recurrence at order n = 5, divided by b₁. -/
theorem b5_closed_form_satisfies_azimuthal_recurrence (a Q bb a2 a4 be3 a3 be4 be5 : ℝ) (ha : 0 < a) (hQ : 0 < Q) (ebb : bb = Q - a ^ 2)
    (ea2 : a2 = ((-a ^ 2) - bb) / 2) (ea4 : a4 = (-Q) * (16 * a ^ 2 + Q) / 144)
    (ebe3 : be3 = a2 / 6) (ea3 : a3 = (-3) * a * a2 / 6)
    (ebe4 : be4 = ((-4) * a * be3 + 4 / 3 * a3) / 12)
    (ebe5 : be5 = (-Q) * (48 * a ^ 2 + 5 * Q) / (2 ^ 7 * 3 * 5)) :
    20 * be5 = (-6) * a * be4 - a2 * be3 + 3 / 2 * a4 := by
  subst ebe5 ebe4 ea3 ebe3 ea4 ea2 ebb
  ring

/-- With the given lower coefficients, a₆ = −Q(1152a⁴ + 784a²Q + 35Q²)/86400 satisfies the radial recurrence at order n = 6. -/
theorem a6_closed_form_satisfies_radial_recurrence (a Q bb a2 a3 a4 a5 a6 be3 be5 : ℝ) (ha : 0 < a) (hQ : 0 < Q) (ebb : bb = Q - a ^ 2)
    (ea2 : a2 = ((-a ^ 2) - bb) / 2) (ea3 : a3 = (-3) * a * a2 / 6)
    (ea4 : a4 = (-Q) * (16 * a ^ 2 + Q) / 144)
    (ea5 : a5 = Q * a * (48 * a ^ 2 + 13 * Q) / (2 ^ 7 * 3 ^ 2))
    (ea6 : a6 = (-Q) * (2 ^ 7 * 3 ^ 2 * a ^ 4 + 2 ^ 4 * 7 ^ 2 * a ^ 2 * Q + 35 * Q ^ 2) / (2 ^ 7 * 3 ^ 3 * 5 ^ 2))
    (ebe3 : be3 = a2 / 6) (ebe5 : be5 = (-Q) * (48 * a ^ 2 + 5 * Q) / (2 ^ 7 * 3 * 5)) :
    30 * a6 = (-42) / 5 * a * a5 - 3 * a2 * a4 - a3 ^ 2 - bb * (2 * be5 + be3 ^ 2) := by
  subst ebe5 ebe3 ea6 ea5 ea4 ea3 ea2 ebb
  ring

/-- With the given lower coefficients, the ratio b₆/b₁ = Qa(48a² + 17Q)/5400 satisfies the azimuthal recurrence at order n = 6, divided by b₁. -/
theorem b6_closed_form_satisfies_azimuthal_recurrence (a Q bb a2 a5 a3 be3 be4 be5 be6 : ℝ) (ha : 0 < a) (hQ : 0 < Q) (ebb : bb = Q - a ^ 2)
    (ea2 : a2 = ((-a ^ 2) - bb) / 2)
    (ea5 : a5 = Q * a * (48 * a ^ 2 + 13 * Q) / (2 ^ 7 * 3 ^ 2))
    (ea3 : a3 = (-3) * a * a2 / 6) (ebe3 : be3 = a2 / 6)
    (ebe4 : be4 = ((-4) * a * be3 + 4 / 3 * a3) / 12)
    (ebe5 : be5 = (-Q) * (48 * a ^ 2 + 5 * Q) / (2 ^ 7 * 3 * 5))
    (ebe6 : be6 = Q * a * (48 * a ^ 2 + 17 * Q) / (2 ^ 3 * 3 ^ 3 * 5 ^ 2)) :
    30 * be6 = (-8) * a * be5 - 2 * a2 * be4 + 8 / 5 * a5 := by
  subst ebe6 ebe5 ebe4 ebe3 ea3 ea5 ea2 ebb
  ring

end SeriesCoefficientsOfVonKRm
